import Mathlib

/-!
# Knudsen diffusion and wall uptake in a cylindrical hole

A gas diffuses into a deep cylindrical hole of radius rr and is taken up irreversibly by the wall. Molecules collide only with the surface and leave it diffusely by the cosine law; their mean speed is vb. The sticking probability is sg·(1 − θ), where θ is the fraction of wall sites covered, so sg is its value on the bare wall.

Dk is the Knudsen diffusion coefficient for a wall that re-emits every molecule. It enters as the product of vb/(4π), the polar-angle integral π/2, and 16·rr/3, which is 2π times the mean distance back to the wall, measured in the plane of the cross-section.

The number density n at depth z obeys the quasi-steady balance n_zz = k²·(1 − θ)·n, with k² = (2/rr)·(vb/4)·sg/Dk.
-/

open Real

namespace KnudsenDiffusionAndWallUptakeIn

/-- The product of the flux prefactor, the polar-angle integral and the azimuthal distance term gives a Knudsen diffusion coefficient of two thirds of the hole radius times the mean molecular speed. -/
theorem knudsen_diffusion_coefficient_eq (rr vb Dk : ℝ) (hrr : 0 < rr) (hvb : 0 < vb)
    (eDk : Dk = vb / (4 * π) * (π / 2) * (16 * rr / 3)) :
    Dk = 2 * rr * vb / 3 := by
  subst eDk
  field_simp
  ring

/-- With this diffusion coefficient, the coefficient k² of the gas balance equals three times the bare-wall sticking probability divided by four times the squared hole radius. -/
theorem uptake_coefficient_eq_three_sticking_div_four_radius_sq (rr vb sg Dk : ℝ) (hrr : 0 < rr) (hvb : 0 < vb) (hsg : 0 < sg)
    (eDk : Dk = vb / (4 * π) * (π / 2) * (16 * rr / 3)) :
    2 / rr * (vb / 4) * sg / Dk = 3 * sg / (4 * rr ^ 2) := by
  subst eDk
  field_simp
  ring

end KnudsenDiffusionAndWallUptakeIn
